import Mathlib

/-!
# Field and differential resistance of a space-charge-limited diode

A trap-free layer lies between an electron-injecting cathode at x = 0 and an anode at x = L. Mobile electrons are its only charge, and the steady current is pure drift with constant mobility m; diffusion current is omitted. The permittivity ep is uniform, and the field vanishes at the cathode.

J is the steady current density, counted positive from anode to cathode inside the layer, and x is the distance from the cathode. Ef is the magnitude of the electric field at x. L is the thickness of the layer, A its cross-sectional area, and Vj the voltage across it at current density J. The total current is J·A.
-/

open Real

namespace FieldAndDifferentialResistanceOfA

/-- The field Ef = √(2·J·x/(ep·m)) satisfies ep·m·Ef·dEf/dx = J, the combination of Gauss's law and the drift current, at every x > 0. -/
theorem field_satisfies_drift_gauss_equation (x J m ep Ef : ℝ) (hx : 0 < x) (hJ : 0 < J) (hm : 0 < m) (hep : 0 < ep)
    (eEf : Ef = √(2 * J * x / (ep * m))) :
    ep * m * Ef * deriv (fun x ↦ √(2 * J * x / (ep * m))) x = J := by
  subst eEf
  have hder : HasDerivAt (fun x ↦ √(2 * J * x / (ep * m))) _ x :=
    (((hasDerivAt_id' _).const_mul (2 * J)).div_const (ep * m)).sqrt (by positivity)
  rw [hder.deriv]
  field_simp

/-- For the voltage Vj = (2/3)·√(2·J/(ep·m))·L^(3/2), the differential resistance, taken as the derivative of the voltage with respect to J at fixed L divided by A, is half the ratio of voltage to current, Vj/(2·J·A). -/
theorem differential_resistance_eq_half_voltage_over_current (J m ep L A Vj : ℝ) (hJ : 0 < J) (hm : 0 < m) (hep : 0 < ep) (hL : 0 < L) (hA : 0 < A)
    (eVj : Vj = 2 * √(2 * J / (ep * m)) * (√L) ^ 3 / 3) :
    deriv (fun J ↦ 2 * √(2 * J / (ep * m)) * (√L) ^ 3 / 3) J / A = Vj / (2 * J * A) := by
  subst eVj
  have hder : HasDerivAt (fun J ↦ 2 * √(2 * J / (ep * m)) * (√L) ^ 3 / 3) _ J :=
    ((((((hasDerivAt_id' _).const_mul 2).div_const (ep * m)).sqrt (by positivity)).const_mul 2).mul_const ((√L) ^ 3)).div_const 3
  rw [hder.deriv]
  grind

end FieldAndDifferentialResistanceOfA
